import Mathlib

/-!
# Mean path and variance of an SRAM cell in the saddle region during a write pulse

An SRAM cell is modelled by the voltage imbalance x between its storage nodes, on a capacitance C. It has restoring conductance G_s near either stored state and negative conductance −G_u in the saddle region around the separatrix x = 0. A constant write current I flows, and white Johnson noise ξ at temperature T has correlation ⟨ξ(t)ξ(t′)⟩ = 2·ds·δ(t − t′).

The symbols, all positive, are the growth rate ls = G_u/C, relaxation rate ks = G_s/C, drive vs = I/C and diffusion constant ds = k_B·T·G_s/C².

In the saddle region, the noise-free motion obeys dx/dt = ls·x + vs, and for weak noise the variance S about that path obeys dS/dt = 2·ls·S + 2·ds. The cell enters this region with equilibrium variance ds/ks. The time t counts from crossing the separatrix for x, and from entering the saddle region for S.
-/

open Real

namespace MeanPathAndVarianceOfAn

/-- For t > 0, the voltage imbalance x(t) = (vs/ls)·(exp(ls·t) − 1) satisfies dx/dt = ls·x + vs, the noise-free equation of motion in the saddle region during the write pulse. -/
theorem noise_free_path_solves_saddle_equation_of_motion (t ls vs : ℝ) (ht : 0 < t) (hls : 0 < ls) (hvs : 0 < vs) :
    deriv (fun t ↦ vs / ls * (exp (ls * t) - 1)) t = ls * (vs / ls * (exp (ls * t) - 1)) + vs := by
  have hder : HasDerivAt (fun t ↦ vs / ls * (exp (ls * t) - 1)) _ t :=
    (((hasDerivAt_id' _).const_mul ls).exp.sub_const 1).const_mul (vs / ls)
  rw [hder.deriv]
  field_simp
  ring

/-- For t > 0, the variance S(t) = (ds/ks)·exp(2·ls·t) + (ds/ls)·(exp(2·ls·t) − 1) satisfies dS/dt = 2·ls·S + 2·ds, the weak-noise variance equation in the saddle region. -/
theorem amplified_variance_solves_saddle_variance_equation (t ls ks ds : ℝ) (ht : 0 < t) (hls : 0 < ls) (hks : 0 < ks) (hds : 0 < ds) :
    deriv (fun t ↦ ds / ks * exp (2 * ls * t) + ds / ls * (exp (2 * ls * t) - 1)) t = 2 * ls * (ds / ks * exp (2 * ls * t) + ds / ls * (exp (2 * ls * t) - 1)) + 2 * ds := by
  have hder : HasDerivAt (fun t ↦ ds / ks * exp (2 * ls * t) + ds / ls * (exp (2 * ls * t) - 1)) _ t :=
    (((hasDerivAt_id' _).const_mul (2 * ls)).exp.const_mul (ds / ks)).fun_add ((((hasDerivAt_id' _).const_mul (2 * ls)).exp.sub_const 1).const_mul (ds / ls))
  rw [hder.deriv]
  field_simp
  ring

end MeanPathAndVarianceOfAn
